import Mathlib

/-!
# Drude coefficient of ellipticity of a graded interface

Light passes from a medium of relative permittivity e1 to one of relative permittivity e2 through a thin transition layer, where the local permittivity is e. All media are isotropic, lossless and nonmagnetic. The light arrives at the Brewster angle of the sharp interface, and reflection is treated to first order in layer thickness times k, the vacuum wavenumber. K2 is the square of the wave-vector component along the interface, and wl is the vacuum wavelength. The length et is the integral of (e − e1)(e − e2)/e across the layer. Fields vary in time as exp(−iωt), and the p and s reflection amplitudes are defined to be equal at normal incidence. The coefficient of ellipticity is the imaginary part of their ratio p/s.
-/

open Real

namespace DrudeCoefficientOfEllipticityOfA

/-- With K2 at its Brewster-angle value, the integrand k²e/(e1 + e2) + K2/e − k² of the layer's first-order contribution to p reflection equals k²/(e1 + e2) times (e − e1)(e − e2)/e. -/
theorem brewster_layer_integrand_factorises (e1 e2 e k K2 : ℝ) (he1 : 0 < e1) (he2 : 0 < e2) (he : 0 < e) (hk : 0 < k)
    (eK2 : K2 = k ^ 2 * e1 * e2 / (e1 + e2)) :
    k ^ 2 / (e1 + e2) * e + K2 / e - k ^ 2 = k ^ 2 * (e - e1) * (e - e2) / (e * (e1 + e2)) := by
  subst eK2
  field_simp
  ring

/-- For positive et, dividing the imaginary part of the p amplitude, (2π/wl)·et/(2√(e1 + e2)), by the s amplitude (e1 − e2)/(e1 + e2) gives the Drude expression (π/wl)·et·√(e1 + e2)/(e1 − e2). -/
theorem drude_ellipticity_from_amplitude_ratio (e1 e2 et wl : ℝ) (he1 : 0 < e1) (he2 : 0 < e2) (het : 0 < et) (hwl : 0 < wl)
    (hne : e1 - e2 ≠ 0) :
    2 * π / wl * et / (2 * √(e1 + e2)) * (e1 + e2) / (e1 - e2) = π / wl * et * √(e1 + e2) / (e1 - e2) := by
  grind

end DrudeCoefficientOfEllipticityOfA
